import Mathlib

/-!
# Reflection from a transparent film: interface transmission and the ellipsometric equation

A plane wave falls from a transparent ambient on a flat transparent film on a substrate. In s_transmission_product_from_reflection, u and v are n cos θ in the ambient and in the film, with n the refractive index and θ the angle to the surface normal in that medium.

In cleared_ellipsometric_equation_in_powers_of_x, u and w are the Fresnel reflection coefficients of the ambient–film interface for p and s polarisation, and v and y those of the film–substrate interface for p and s. The factor x multiplies the amplitude in one round trip through the film, and g is the ellipsometric ratio r_p/r_s of the total reflection coefficients. The theorem takes these six quantities as positive real numbers; in the optical problem x and g are in general complex, and the coefficients can be negative.
-/

open Real

namespace ReflectionFromATransparentFilmInterface

/-- For s polarisation, the product of the transmission coefficients into and out of the film, 4uv/(u + v)², equals one minus the square of the interface's reflection coefficient (u − v)/(u + v). -/
theorem s_transmission_product_from_reflection (u v : ℝ) (hu : 0 < u) (hv : 0 < v) :
    4 * u * v / (u + v) ^ 2 = 1 - ((u - v) / (u + v)) ^ 2 := by
  field_simp
  ring

/-- The difference of the two sides of the ellipsometric equation, after its fractions are cleared, is written out in powers of the round-trip factor x, with a quadratic, a linear and a constant term. -/
theorem cleared_ellipsometric_equation_in_powers_of_x (x u v w y g : ℝ) (hx : 0 < x) (hu : 0 < u) (hv : 0 < v) (hw : 0 < w) (hy : 0 < y)
    (hg : 0 < g) :
    (u + v * x) * (1 + w * y * x) - g * (1 + u * v * x) * (w + y * x) = v * y * (w - g * u) * x ^ 2 + (v + u * w * y - g * (y + u * v * w)) * x + u - g * w := by
  ring

end ReflectionFromATransparentFilmInterface
